import Mathlib

/-!
# Collision energy moments in a five-velocity model of a thermal gas

An ion (mass m, velocity v₀) crosses a gas (molecular mass M, temperature T). Let s² = k_BT/M, μ = mM/(m+M), θ = μs². Five velocities replace the Maxwellian: u = 0 (weight 2/5) and u = k5·s·a (weight 3/20 each), where k5 = √(5/3) and a = (1,1,1), (1,−1,−1), (−1,1,−1), (−1,−1,1). Here b1, b2, b3 are the components of v₀/s, and n0, …, n4 are the collision energies μ|v₀−u|²/2 in units of θ, in that order; n0 is the nominal energy.

With two thermal species, each gets five such velocities, with s1 = √(k_BT_m/m) for ions at temperature T_m and s2 = √(k_BT_M/M) for gas at T_M. The squared relative speed is taken as 0 (both resting, weight 4/25), 5·s1² or 5·s2² (one moving, 6/25 each), 5(s1−s2)² (same a, 9/100), or 5(s1²+s2²+2·s1·s2/3) (different a, 27/100).
-/

open Real

namespace CollisionEnergyMomentsInAFive

/-- For any ion velocity, the mean collision energy over the five gas velocities exceeds the nominal energy by 3θ/2. -/
theorem five_velocity_mean_collision_energy (b1 b2 b3 n0 k5 n1 n2 n3 n4 : ℝ) (en0 : n0 = (b1 ^ 2 + b2 ^ 2 + b3 ^ 2) / 2)
    (ek5 : k5 = √(5 / 3)) (en1 : n1 = ((b1 - k5) ^ 2 + (b2 - k5) ^ 2 + (b3 - k5) ^ 2) / 2)
    (en2 : n2 = ((b1 - k5) ^ 2 + (b2 + k5) ^ 2 + (b3 + k5) ^ 2) / 2)
    (en3 : n3 = ((b1 + k5) ^ 2 + (b2 - k5) ^ 2 + (b3 + k5) ^ 2) / 2)
    (en4 : n4 = ((b1 + k5) ^ 2 + (b2 + k5) ^ 2 + (b3 - k5) ^ 2) / 2) :
    2 * n0 / 5 + 3 * (n1 + n2 + n3 + n4) / 20 = n0 + 3 / 2 := by
  subst en4 en3 en2 en1 ek5 en0
  grind

/-- For any ion velocity, the variance of the collision energy over the five gas velocities, in units of θ², is b1² + b2² + b3² + 3/2, that is, 2·n0 + 3/2. -/
theorem five_velocity_collision_energy_variance (b1 b2 b3 n0 k5 n1 n2 n3 n4 : ℝ) (en0 : n0 = (b1 ^ 2 + b2 ^ 2 + b3 ^ 2) / 2)
    (ek5 : k5 = √(5 / 3)) (en1 : n1 = ((b1 - k5) ^ 2 + (b2 - k5) ^ 2 + (b3 - k5) ^ 2) / 2)
    (en2 : n2 = ((b1 - k5) ^ 2 + (b2 + k5) ^ 2 + (b3 + k5) ^ 2) / 2)
    (en3 : n3 = ((b1 + k5) ^ 2 + (b2 - k5) ^ 2 + (b3 + k5) ^ 2) / 2)
    (en4 : n4 = ((b1 + k5) ^ 2 + (b2 + k5) ^ 2 + (b3 - k5) ^ 2) / 2) :
    2 * n0 ^ 2 / 5 + 3 * (n1 ^ 2 + n2 ^ 2 + n3 ^ 2 + n4 ^ 2) / 20 - (n0 + 3 / 2) ^ 2 = b1 ^ 2 + b2 ^ 2 + b3 ^ 2 + 3 / 2 := by
  subst en4 en3 en2 en1 ek5 en0
  grind

/-- With five velocities for each species, the weighted sum of the squared relative speeds equals 3(s1² + s2²). -/
theorem two_species_mean_squared_relative_speed (s1 s2 : ℝ) (hs1 : 0 < s1) (hs2 : 0 < s2) :
    6 * 5 * (s1 ^ 2 + s2 ^ 2) / 25 + 9 * 5 * (s1 - s2) ^ 2 / 100 + 27 * 5 * (s1 ^ 2 + s2 ^ 2 + 2 * s1 * s2 / 3) / 100 = 3 * (s1 ^ 2 + s2 ^ 2) := by
  ring

/-- With five velocities for each species, the weighted sum of the fourth powers of the relative speeds equals 15(s1² + s2²)². -/
theorem two_species_mean_fourth_power_of_relative_speed (s1 s2 : ℝ) (hs1 : 0 < s1) (hs2 : 0 < s2) :
    6 * 25 * (s1 ^ 4 + s2 ^ 4) / 25 + 9 * 25 * (s1 - s2) ^ 4 / 100 + 27 * 25 * (s1 ^ 2 + s2 ^ 2 + 2 * s1 * s2 / 3) ^ 2 / 100 = 15 * (s1 ^ 2 + s2 ^ 2) ^ 2 := by
  ring

end CollisionEnergyMomentsInAFive
